import Mathlib

/-!
# Fizeau fringe intensity and the four-step phase error coefficient

A monochromatic plane wave at normal incidence reflects repeatedly between a lossless reference surface and a parallel test surface. Their amplitude reflection coefficients have magnitudes r and rho, and th is the round-trip phase, including the imposed shift. Both qs and q denote the product r·rho, and Cs = (1 − r²)(1 − rho²). Summing all round trips gives the reflected intensity, in units of the incident intensity, as (r² + rho² + 2 qs cos th)/(1 + qs² + 2 qs cos th). Isym denotes 1 − Cs/(1 + qs² + 2 qs cos th).

Synchronous detection estimates the phase φ at zero shift from N ≥ 3 noise-free frames at shifts 2πn/N. Aliased harmonics cause the phase error arg(1 + κ exp(−iNφ)), where κ = (−q)^(N−2)(1 − q²)/(1 − q^(2N−2)). The intensity quotient and this formula for κ are taken as given.
-/

open Real

namespace FizeauFringeIntensityAndTheFour

/-- For positive r and rho and a nonzero denominator, the Fizeau intensity (r² + rho² + 2 qs cos th)/(1 + qs² + 2 qs cos th) equals Isym = 1 − Cs/(1 + qs² + 2 qs cos th). -/
theorem fizeau_intensity_eq_one_sub_fraction (th r rho Cs qs Isym : ℝ) (hr : 0 < r) (hrho : 0 < rho)
    (hne : 1 + qs ^ 2 + 2 * qs * cos th ≠ 0) (eCs : Cs = (1 - r ^ 2) * (1 - rho ^ 2))
    (eqs : qs = r * rho) (eIsym : Isym = 1 - Cs / (1 + qs ^ 2 + 2 * qs * cos th)) :
    (r ^ 2 + rho ^ 2 + 2 * qs * cos th) / (1 + qs ^ 2 + 2 * qs * cos th) = Isym := by
  subst eIsym eqs eCs
  grind

/-- For q > 0 and q⁶ ≠ 1, the phase error coefficient κ for four steps, q²(1 − q²)/(1 − q⁶), equals q²/(1 + q² + q⁴). -/
theorem four_step_error_coefficient_simplifies (q : ℝ) (hq : 0 < q) (hne : 1 - q ^ 6 ≠ 0) :
    q ^ 2 * (1 - q ^ 2) / (1 - q ^ 6) = q ^ 2 / (1 + q ^ 2 + q ^ 4) := by
  field_simp
  ring

end FizeauFringeIntensityAndTheFour
